import Mathlib

/-!
# Depletion of As₄ vapour along a condensing tube

As₄ vapour in hydrogen flows steadily through a tube whose wall is covered with grey arsenic. The gas is ideal, at uniform temperature and total pressure PT. The net flux into the wall is h(p − pe)/(k_B T), where p is the local As₄ partial pressure, pe its equilibrium value and h a constant transfer coefficient. The inlet value of p is pin, and x is the distance from the inlet.

For dilute vapour the volumetric flow w is constant. The depletion length ell is w divided by h and by the wall width (the length of condensing wall around a cross-section); ar is h times the wall area of the zone. Axial diffusion is neglected except in the last theorem, where ep is the axial diffusion coefficient divided by gas velocity and ell.

Where the hydrogen flow is held constant instead of w, pp is the As₄ partial pressure, locally or at the exit.
-/

open Real

namespace DepletionOfAsVapourAlongA

/-- The As₄ partial pressure profile pe + (pin − pe)·exp(−x/ell) has the slope −(pin − pe)·exp(−x/ell)/ell at position x. -/
theorem slope_of_as4_pressure_profile (x pin pe ell : ℝ) (hx : 0 < x) (hpin : 0 < pin) (hpe : 0 < pe) (hell : 0 < ell) :
    deriv (fun x ↦ pe + (pin - pe) * exp ((-x) / ell)) x = (-(pin - pe)) * exp ((-x) / ell) / ell := by
  have hder : HasDerivAt (fun x ↦ pe + (pin - pe) * exp ((-x) / ell)) _ x :=
    (((hasDerivAt_id' _).fun_neg.div_const ell).exp.const_mul (pin - pe)).const_add pe
  rw [hder.deriv]
  ring

/-- At fixed inlet pressure, the condensation rate in the zone is proportional to w·(1 − exp(−ar/w)). The derivative of this expression with respect to the volumetric flow w is 1 − (1 + ar/w)·exp(−ar/w). -/
theorem deriv_condensation_rate_wrt_gas_flow (w ar : ℝ) (hw : 0 < w) (har : 0 < ar) :
    deriv (fun w ↦ w * (1 - exp ((-ar) / w))) w = 1 - (1 + ar / w) * exp ((-ar) / w) := by
  have hder : HasDerivAt (fun w ↦ w * (1 - exp ((-ar) / w))) _ w :=
    (hasDerivAt_id' _).fun_mul (((hasDerivAt_const _ (-ar)).fun_div (hasDerivAt_id' _) (by positivity)).exp.const_sub 1)
  rw [hder.deriv]
  field_simp
  ring

/-- The ratio of As₄ flow to hydrogen flow, pp/(PT − pp), has the derivative PT/(PT − pp)² with respect to the local As₄ partial pressure pp. -/
theorem deriv_as4_to_hydrogen_flow_ratio (pp PT : ℝ) (hpp : 0 < pp) (hPT : 0 < PT) (hne : PT - pp ≠ 0) (hne1 : (PT - pp) ^ 2 ≠ 0) :
    deriv (fun pp ↦ pp / (PT - pp)) pp = PT / (PT - pp) ^ 2 := by
  have hder : HasDerivAt (fun pp ↦ pp / (PT - pp)) _ pp :=
    (hasDerivAt_id' _).fun_div ((hasDerivAt_id' _).const_sub PT) hne
  rw [hder.deriv]
  ring

/-- With the hydrogen flow held constant, the condensed fraction of the entering As₄, 1 − pp·(PT − pin)/(pin·(PT − pp)), equals (1 − pp/pin)/(1 − pp/PT), where pp is the exit partial pressure. -/
theorem utilisation_at_constant_hydrogen_flow (pin pp PT : ℝ) (hpin : 0 < pin) (hpp : 0 < pp) (hPT : 0 < PT)
    (hne : pin * (PT - pp) ≠ 0) (hne1 : 1 - pp / PT ≠ 0) :
    1 - pp * (PT - pin) / (pin * (PT - pp)) = (1 - pp / pin) / (1 - pp / PT) := by
  grind

/-- The value k = (√(1 + 4·ep) − 1)/(2·ep) for the decay constant of the excess pressure times ell satisfies the characteristic equation ep·k² + k = 1 of the balance with axial diffusion. -/
theorem decay_constant_with_axial_diffusion_solves_quadratic (ep : ℝ) (hep : 0 < ep) :
    ep * ((√(1 + 4 * ep) - 1) / (2 * ep)) ^ 2 + (√(1 + 4 * ep) - 1) / (2 * ep) = 1 := by
  grind

end DepletionOfAsVapourAlongA
